import Mathlib

/-!
# Thermal reflection coefficient and effusivity ratio for a film on a substrate

A film lies on a substrate that extends to infinite depth, and heat flows perpendicular to the layers. Each layer has constant thermal conductivity k and volumetric heat capacity C, both positive. Temperature and heat flux are continuous at the interface.

E1 and E2 are the thermal effusivities √(kC) of the film and the substrate. Gs = (E1 − E2)/(E1 + E2) is the reflection coefficient for temperature at the interface, for heat arriving from the film side. The two expressions in Gs below occur as coefficients in the late-time form of the film's surface temperature rise under a constant surface heat flux.
-/

open Real

namespace ThermalReflectionCoefficientAndEffusivityRatio

/-- One plus the thermal reflection coefficient, divided by one minus it, equals the ratio of the film's effusivity to the substrate's. -/
theorem one_add_reflection_div_one_sub_reflection_eq_effusivity_ratio (E1 E2 Gs : ℝ) (hE1 : 0 < E1) (hE2 : 0 < E2) (hne : 1 - Gs ≠ 0)
    (eGs : Gs = (E1 - E2) / (E1 + E2)) :
    (1 + Gs) / (1 - Gs) = E1 / E2 := by
  subst eGs
  grind

/-- The thermal reflection coefficient, divided by the square of one minus it, equals −(1 − r²)/4, where r is the ratio of the film's effusivity to the substrate's. -/
theorem reflection_div_one_sub_reflection_sq_eq_effusivity_form (E1 E2 Gs : ℝ) (hE1 : 0 < E1) (hE2 : 0 < E2) (hne : (1 - Gs) ^ 2 ≠ 0)
    (eGs : Gs = (E1 - E2) / (E1 + E2)) :
    Gs / (1 - Gs) ^ 2 = (-(1 - E1 ^ 2 / E2 ^ 2)) / 4 := by
  subst eGs
  grind

end ThermalReflectionCoefficientAndEffusivityRatio
